import Mathlib

/-!
# Projected range of an ion in an amorphous target: maximum energy transfer and the weight exponent

An ion (mass M₁, energy E) slows through electronic friction and independent elastic collisions with resting atoms (mass M₂); m = M₂/M₁. A collision transferring energy T = tE deflects it by the laboratory angle φ, with cos φ = (1−κt)/√(1−t) and κ = (1+m)/2.

The model assumes a cross section dσ ∝ t^(−3/2)dt/E, constant nuclear stopping cross section Sₙ, and electronic stopping cross section Sₑ ∝ √E. The numbers a and b are defined by σₜᵣ = ∫(1−cos φ)dσ = aSₙ/E and S₁ = Sₑ+∫T cos φ dσ = Sₑ+bSₙ. To first order in T, the projected range weights the contribution of each lower energy E′ by W = exp(−∫(σₜᵣ/S₁)de), integrated over energy e from E′ to the initial energy E. Here x is Sₑ/Sₙ at the initial energy, s = √(E′/E), and log is the natural logarithm.
-/

open Real

namespace ProjectedRangeOfAnIonIn

/-- For any mass ratio m > 0, the maximum fractional energy transfer γ = 4m/(1+m)² satisfies (1 − κγ)² = 1 − γ. That is, the numerator and denominator of the formula for cos φ have equal squares at t = γ. -/
theorem deflection_numerator_sq_eq_denominator_sq_at_max_transfer (m : ℝ) (hm : 0 < m) :
    (1 - (1 + m) / 2 * 4 * m / (1 + m) ^ 2) ^ 2 = 1 - 4 * m / (1 + m) ^ 2 := by
  field_simp
  ring

/-- For positive x, a, b and s, the expression (2a/b)·ln[(b + xs)/(s(b + x))], the closed form for −ln W, has derivative −2a/(s(b + xs)) with respect to s. This is minus the integrand of ∫(σₜᵣ/S₁)de written in the variable s. -/
theorem deriv_weight_exponent_eq_neg_integrand (x a b s : ℝ) (hx : 0 < x) (ha : 0 < a) (hb : 0 < b) (hs : 0 < s) :
    deriv (fun s ↦ 2 * a / b * log ((b + x * s) / (s * (b + x)))) s = (-2) * a / (s * (b + x * s)) := by
  have hder : HasDerivAt (fun s ↦ 2 * a / b * log ((b + x * s) / (s * (b + x)))) _ s :=
    (((((hasDerivAt_id' _).const_mul x).const_add b).fun_div ((hasDerivAt_id' _).mul_const (b + x)) (by positivity)).log (by positivity)).const_mul (2 * a / b)
  rw [hder.deriv]
  field_simp
  ring

end ProjectedRangeOfAnIonIn
